import Mathlib

/-!
# Landau free energy of a short-circuited ferroelectric–dielectric stack

A ferroelectric layer of thickness xF and a linear dielectric layer of thickness xD lie in series between ideal metal electrodes held at zero voltage. Fields are uniform within each layer, and the interface carries no free charge. P is the ferroelectric polarisation, u the vacuum permittivity, kb the relative background permittivity of the ferroelectric and kD the relative permittivity of the dielectric. The Landau energy density of the ferroelectric is −qP²/2 + bP⁴/4 + gP⁶/6, with q and g positive. At given P, the electric displacement that minimises the free energy is P·kD·xF/(kD·xF + kb·xD). The depolarising field adds kk·P²/2 to the energy density, where kk = xD/(u(kD·xF + kb·xD)). In the second theorem, n stands for the total coefficient kk − q of P²/2, taken positive, and bb for −b, with b negative.
-/

open Real

namespace LandauFreeEnergyOfAShort

/-- At the displacement P·kD·xF/(kD·xF + kb·xD), the free energy per area of the stack equals xF times a Landau energy density in P alone. Its coefficient of P²/2 is kk − q, while the quartic and sixth-order terms are those of the ferroelectric. -/
theorem stack_free_energy_eq_effective_landau_energy (q g u xF xD kb kD P b kk : ℝ) (hq : 0 < q) (hg : 0 < g) (hu : 0 < u) (hxF : 0 < xF)
    (hxD : 0 < xD) (hkb : 0 < kb) (hkD : 0 < kD) (hP : 0 < P)
    (ekk : kk = xD / (u * (kD * xF + kb * xD))) :
    xF * ((-q) * P ^ 2 / 2 + b * P ^ 4 / 4 + g * P ^ 6 / 6 + (P * kD * xF / (kD * xF + kb * xD) - P) ^ 2 / (2 * u * kb)) + xD * (P * kD * xF / (kD * xF + kb * xD)) ^ 2 / (2 * u * kD) = xF * ((kk - q) * P ^ 2 / 2 + b * P ^ 4 / 4 + g * P ^ 6 / 6) := by
  subst ekk
  field_simp
  ring

/-- For a negative quartic coefficient −bb, the effective energy density equals P² times the sum of two terms: g/6 times the square of P² − 3bb/(4g), and half the difference between n and 3bb²/(16g). -/
theorem effective_landau_energy_complete_square (g P n bb : ℝ) (hg : 0 < g) (hP : 0 < P) (hn : 0 < n) (hbb : 0 < bb) :
    n * P ^ 2 / 2 - bb * P ^ 4 / 4 + g * P ^ 6 / 6 = P ^ 2 * (g / 6 * (P ^ 2 - 3 * bb / (4 * g)) ^ 2 + (n - 3 * bb ^ 2 / (16 * g)) / 2) := by
  field_simp
  ring

end LandauFreeEnergyOfAShort
